import Mathlib

/-!
# Algebraic steps for mean-square vibrational amplitudes and the G matrix of octahedral XY₆

Molecular vibrations are taken as harmonic and uncoupled from rotation. At temperature T, a mass-weighted normal coordinate of angular frequency ω has the mean square Δ = kT/ω² + 2kT ∑ₙ 1/(νₙ² + ω²), where νₙ = 2πnkT/ħ, n = 1, 2, …, and k is Boltzmann's constant. In the first two theorems, x is νₙ and w is ω.

The third concerns an octahedral molecule XY₆, such as SF₆; ux and uy are the reciprocal masses of the central atom X and of a Y atom. The kinetic energy is ½PᵀGP, with P the momenta conjugate to the internal coordinates. The T1u coordinates along one axis are S₃ = (x₁ + x₂ − 2x₀)/√2 and S₄ = (x₃ + x₄ + x₅ + x₆ − 4x₀)/√2, where x₀,…,x₆ are displacements along it of X (0), the on-axis Y atoms (1, 2) and the others (3–6).
-/

open Real

namespace AlgebraicStepsForMeanSquareVibrational

/-- For positive νₙ and ω, the summand 1/(νₙ² + ω²) of the mean-square amplitude equals 1/νₙ² minus the remainder ω²/(νₙ²(νₙ² + ω²)). -/
theorem amplitude_summand_eq_leading_term_sub_remainder (x w : ℝ) (hx : 0 < x) (hw : 0 < w) :
    1 / (x ^ 2 + w ^ 2) = 1 / x ^ 2 - w ^ 2 / (x ^ 2 * (x ^ 2 + w ^ 2)) := by
  field_simp
  ring

/-- For positive νₙ and ω, the summand 1/(νₙ² + ω²) equals the first two terms of its expansion in ω², 1/νₙ² − ω²/νₙ⁴, plus the remainder ω⁴/(νₙ⁴(νₙ² + ω²)). -/
theorem amplitude_summand_eq_two_terms_add_remainder (x w : ℝ) (hx : 0 < x) (hw : 0 < w) :
    1 / (x ^ 2 + w ^ 2) = 1 / x ^ 2 - w ^ 2 / x ^ 4 + w ^ 4 / (x ^ 4 * (x ^ 2 + w ^ 2)) := by
  field_simp
  ring

/-- With the elements G₃₃ = uy + 2·ux, G₄₄ = 2·uy + 8·ux and G₃₄ = 4·ux, the determinant G₃₃G₄₄ − G₃₄² of a T1u block of the G matrix of XY₆ equals 2·uy² + 12·ux·uy. -/
theorem t1u_g_block_determinant (ux uy : ℝ) (hux : 0 < ux) (huy : 0 < uy) :
    (uy + 2 * ux) * (2 * uy + 8 * ux) - (4 * ux) ^ 2 = 2 * uy ^ 2 + 12 * ux * uy := by
  ring

end AlgebraicStepsForMeanSquareVibrational
